import Mathlib

/-!
# Forward shift of the load on a strip sliding over a relaxing pad

A level rigid strip of length L presses into a viscoelastic Winkler pad moving at speed V. A column compressed by δ for time t exerts pressure kδ(1 + r·exp(−t/T)), with equilibrium stiffness k per unit area, relaxation time T, and r > 0 the ratio of relaxing to equilibrium stiffness. Assume a steady state, a fully recovered incoming pad, and no friction or slurry pressure.

Here a = VT/L > 0. The symbol xc is the distance of the pressure centroid from the leading edge, divided by L; its closed form is taken as a premise. The symbol shift is the load's displacement ahead of the middle, divided by L, given by rg/(1 + rf). The abbreviations are f = a(1 − exp(−1/a)) and g = (a/2)(1 + exp(−1/a)) − af. Denominators are assumed nonzero.
-/

open Real

namespace ForwardShiftOfTheLoadOn

/-- One half minus the closed-form relative centroid position xc equals the relative forward shift rg/(1 + rf). -/
theorem half_minus_centroid_eq_forward_shift (a r f g shift xc : ℝ) (ha : 0 < a) (hr : 0 < r) (hne : 1 + r * f ≠ 0)
    (hne1 : 1 + r * a * (1 - exp ((-1) / a)) ≠ 0) (ef : f = a * (1 - exp ((-1) / a)))
    (eg : g = a / 2 * (1 + exp ((-1) / a)) - a * f) (eshift : shift = r * g / (1 + r * f))
    (exc : xc = (1 / 2 + r * a ^ 2 * (1 - (1 + 1 / a) * exp ((-1) / a))) / (1 + r * a * (1 - exp ((-1) / a)))) :
    1 / 2 - xc = shift := by
  subst exc eshift eg ef
  grind

/-- Doubling the stiffness ratio r at fixed a multiplies a nonzero forward shift by 2(1 + rf)/(1 + 2rf). -/
theorem shift_ratio_on_doubling_relaxing_stiffness (a r f g shift : ℝ) (ha : 0 < a) (hr : 0 < r) (hne : 1 + r * f ≠ 0) (hne1 : shift ≠ 0)
    (hne2 : 1 + 2 * r * (a * (1 - exp ((-1) / a))) ≠ 0) (hne3 : 1 + 2 * r * f ≠ 0)
    (ef : f = a * (1 - exp ((-1) / a))) (eg : g = a / 2 * (1 + exp ((-1) / a)) - a * f)
    (eshift : shift = r * g / (1 + r * f)) :
    2 * r * (a / 2 * (1 + exp ((-1) / a)) - a * (a * (1 - exp ((-1) / a)))) / (1 + 2 * r * (a * (1 - exp ((-1) / a)))) / shift = 2 * (1 + r * f) / (1 + 2 * r * f) := by
  subst eshift eg ef
  grind

end ForwardShiftOfTheLoadOn
